import Mathlib

/-!
# Heat Conduction in a Gas with Four Flight Directions

A gas with constant heat capacity C per volume has the temperature T₀ + G x, where x is the position along the gradient and G the temperature gradient. Its carriers all have speed v and fly in four equally weighted directions, two with x-component +1/√3 and two with −1/√3. Collisions come at the constant rate v/L, where L is the mean free path, and share the local energy equally among the directions. The energy density is up in each direction with x-component +1/√3 and um1 in each with −1/√3, both measured from the equilibrium value per direction at T₀. The premises are up = (C G/4)(x − L/√3) and um1 = (C G/4)(x + L/√3), with C, G, L, v and x positive.
-/

open Real

namespace HeatConductionInAGasWith

/-- The energy densities of the four directions add up to C G x, the local energy density measured from its value at T₀. -/
theorem sum_of_directional_energy_densities (C G L x um1 up : ℝ) (hC : 0 < C) (hG : 0 < G) (hL : 0 < L) (hx : 0 < x)
    (eum1 : um1 = C * G / 4 * (x + L / √3)) (eup : up = C * G / 4 * (x - L / √3)) :
    2 * up + 2 * um1 = C * G * x := by
  subst eup eum1
  ring

/-- For a direction with x-component +1/√3, the x-velocity times the x-derivative of the energy density equals the collision rate v/L times the amount by which up falls short of the equal share C G x/4. -/
theorem drift_balances_collisions_in_forward_direction (C G L v x up : ℝ) (hC : 0 < C) (hG : 0 < G) (hL : 0 < L) (hv : 0 < v) (hx : 0 < x)
    (eup : up = C * G / 4 * (x - L / √3)) :
    v / √3 * deriv (fun x ↦ C * G / 4 * (x - L / √3)) x = (C * G * x / 4 - up) * v / L := by
  subst eup
  have hder : HasDerivAt (fun x ↦ C * G / 4 * (x - L / √3)) _ x :=
    ((hasDerivAt_id' _).sub_const (L / √3)).const_mul (C * G / 4)
  rw [hder.deriv]
  field_simp
  ring

end HeatConductionInAGasWith
